import Mathlib

/-!
# Image charges at a dielectric boundary and self-polarisation of a dipole

Gaussian units are used. Vacuum lies above a plane, isotropic, linear, local dielectric of permittivity ep; write β = (ep − 1)/(ep + 1). A point charge q sits at height z. The field point has height Z, with the boundary at Z = 0, and lateral distance rho from the charge. The vacuum potential is taken as that of q plus an image −βq at depth z, the potential in the dielectric as that of a charge (1 − β)q at the position of q.

A polarisable dipole above the dielectric, with fixed length and orientation, has moment m, free moment p and polarisability a along its axis. Its energy is taken as (m − p)²/(2a) − g·m²/2, where the second term is the image energy and g is the image coefficient, which depends on β, height, orientation and length.
-/

open Real

namespace ImageChargesAtADielectricBoundary

/-- At the boundary Z = 0, the potential of the charge q and its image −βq equals the potential of a charge (1 − β)q at the position of q. -/
theorem potential_continuous_at_boundary (q z ep rho : ℝ) (hq : 0 < q) (hz : 0 < z) (hep : 0 < ep) (hrho : 0 < rho)
    (hne : √(rho ^ 2 + (0 - z) ^ 2) ≠ 0) (hne1 : √(rho ^ 2 + (0 + z) ^ 2) ≠ 0) :
    q / √(rho ^ 2 + (0 - z) ^ 2) - (ep - 1) / (ep + 1) * q / √(rho ^ 2 + (0 + z) ^ 2) = (1 - (ep - 1) / (ep + 1)) * q / √(rho ^ 2 + (0 - z) ^ 2) := by
  ring

/-- At the boundary Z = 0, the derivative of the vacuum potential with respect to Z equals ep times that of the potential in the dielectric, so the normal displacement is the same on both sides. -/
theorem normal_displacement_continuous_at_boundary (q z ep rho : ℝ) (hq : 0 < q) (hz : 0 < z) (hep : 0 < ep) (hrho : 0 < rho)
    (hne : √(rho ^ 2 + (0 - z) ^ 2) ≠ 0) (hne1 : √(rho ^ 2 + (0 + z) ^ 2) ≠ 0) :
    deriv (fun Z ↦ q / √(rho ^ 2 + (Z - z) ^ 2) - (ep - 1) / (ep + 1) * q / √(rho ^ 2 + (Z + z) ^ 2)) 0 = ep * deriv (fun Z ↦ (1 - (ep - 1) / (ep + 1)) * q / √(rho ^ 2 + (Z - z) ^ 2)) 0 := by
  have hder1 : HasDerivAt (fun Z ↦ q / √(rho ^ 2 + (Z - z) ^ 2) - (ep - 1) / (ep + 1) * q / √(rho ^ 2 + (Z + z) ^ 2)) _ 0 :=
    ((hasDerivAt_const _ q).fun_div (((((hasDerivAt_id' _).sub_const z).fun_pow 2).const_add (rho ^ 2)).sqrt (by positivity)) (by positivity)).fun_sub ((hasDerivAt_const _ ((ep - 1) / (ep + 1) * q)).fun_div (((((hasDerivAt_id' _).add_const z).fun_pow 2).const_add (rho ^ 2)).sqrt (by positivity)) (by positivity))
  have hder2 : HasDerivAt (fun Z ↦ (1 - (ep - 1) / (ep + 1)) * q / √(rho ^ 2 + (Z - z) ^ 2)) _ 0 :=
    (hasDerivAt_const _ ((1 - (ep - 1) / (ep + 1)) * q)).fun_div (((((hasDerivAt_id' _).sub_const z).fun_pow 2).const_add (rho ^ 2)).sqrt (by positivity)) (by positivity)
  rw [hder1.deriv, hder2.deriv]
  field_simp
  ring

/-- For positive p, a and g with a·g ≠ 1, the derivative of the dipole's energy with respect to its moment m vanishes at m = p/(1 − a·g). -/
theorem energy_stationary_at_self_polarised_moment (p a g : ℝ) (hp : 0 < p) (ha : 0 < a) (hg : 0 < g) (hne : 1 - a * g ≠ 0) :
    deriv (fun m ↦ (m - p) ^ 2 / (2 * a) - g * m ^ 2 / 2) (p / (1 - a * g)) = 0 := by
  have hder : HasDerivAt (fun m ↦ (m - p) ^ 2 / (2 * a) - g * m ^ 2 / 2) _ (p / (1 - a * g)) :=
    ((((hasDerivAt_id' _).sub_const p).fun_pow 2).div_const (2 * a)).fun_sub ((((hasDerivAt_id' _).fun_pow 2).const_mul g).div_const 2)
  rw [hder.deriv]
  field_simp
  ring

end ImageChargesAtADielectricBoundary
